import Mathlib

/-!
# Temperature rise of a current-heated metal line cooled by its end vias

A uniform metal line carries a steady or periodic current. Joule heat leaves through a dielectric to the substrate and along the metal to two end vias. Properties are constant; dielectric loss is proportional to the local temperature rise above the substrate.

Lx is the line's length, Ax its cross-section, Kx its thermal conductivity, Rx the dielectric's thermal resistance times length, qx the mean heat generation per unit length, and x the position from the midpoint. lx = √(Kx·Ax·Rx) is the healing length, ux = Lx/(2·lx), and z is ux as a free variable.

With ideal vias (ends at substrate temperature), the time-averaged rise, taken as given, is θ(x) = qx·Rx·[1 − cosh(x/lx)/cosh ux]; pk = qx·Rx·(1 − 1/cosh ux) is the peak rise. If each via has thermal resistance Rvx, the denominator in θ becomes cosh ux + bx·sinh ux, with bx = Kx·Ax·Rvx/lx.
-/

open Real

namespace TemperatureRiseOfACurrentHeated

/-- The temperature profile for ideal vias gives zero rise at the right end of the line, x = Lx/2. -/
theorem rise_vanishes_at_right_via (Lx Kx Ax Rx qx : ℝ) (hLx : 0 < Lx) (hKx : 0 < Kx) (hAx : 0 < Ax) (hRx : 0 < Rx)
    (hqx : 0 < qx) :
    qx * Rx * (1 - cosh (Lx / 2 / √(Kx * Ax * Rx)) / cosh (Lx / (2 * √(Kx * Ax * Rx)))) = 0 := by
  field_simp
  ring

/-- The temperature profile for ideal vias gives zero rise at the left end of the line, x = −Lx/2. -/
theorem rise_vanishes_at_left_via (Lx Kx Ax Rx qx : ℝ) (hLx : 0 < Lx) (hKx : 0 < Kx) (hAx : 0 < Ax) (hRx : 0 < Rx)
    (hqx : 0 < qx) :
    qx * Rx * (1 - cosh ((-Lx) / 2 / √(Kx * Ax * Rx)) / cosh (Lx / (2 * √(Kx * Ax * Rx)))) = 0 := by
  simp only [Real.sinh_eq, Real.cosh_eq, Real.tanh_eq_sinh_div_cosh]
  field_simp
  ring

/-- For x > 0, the derivative with respect to x of the temperature profile for ideal vias is −qx·Rx·sinh(x/lx)/(lx·cosh ux). -/
theorem slope_of_temperature_profile (x Lx Kx Ax Rx qx lx ux : ℝ) (hx : 0 < x) (hLx : 0 < Lx) (hKx : 0 < Kx) (hAx : 0 < Ax)
    (hRx : 0 < Rx) (hqx : 0 < qx) (elx : lx = √(Kx * Ax * Rx)) (eux : ux = Lx / (2 * lx)) :
    deriv (fun x ↦ qx * Rx * (1 - cosh (x / √(Kx * Ax * Rx)) / cosh (Lx / (2 * √(Kx * Ax * Rx))))) x = (-qx) * Rx * sinh (x / lx) / (lx * cosh ux) := by
  subst eux elx
  have hder : HasDerivAt (fun x ↦ qx * Rx * (1 - cosh (x / √(Kx * Ax * Rx)) / cosh (Lx / (2 * √(Kx * Ax * Rx))))) _ x :=
    ((((hasDerivAt_id' _).div_const (√(Kx * Ax * Rx))).cosh.div_const (cosh (Lx / (2 * √(Kx * Ax * Rx))))).const_sub 1).const_mul (qx * Rx)
  rw [hder.deriv]
  ring

/-- At the midpoint x = 0, the temperature profile for ideal vias takes the value pk = qx·Rx·(1 − 1/cosh ux). -/
theorem midpoint_rise_eq_peak_formula (Lx Kx Ax Rx qx lx ux pk : ℝ) (hLx : 0 < Lx) (hKx : 0 < Kx) (hAx : 0 < Ax) (hRx : 0 < Rx)
    (hqx : 0 < qx) (elx : lx = √(Kx * Ax * Rx)) (eux : ux = Lx / (2 * lx))
    (epk : pk = qx * Rx * (1 - 1 / cosh ux)) :
    qx * Rx * (1 - cosh (0 / √(Kx * Ax * Rx)) / cosh (Lx / (2 * √(Kx * Ax * Rx)))) = pk := by
  subst epk eux elx
  norm_num

/-- For z > 0, the factor 1 − 1/cosh z in the peak rise has the derivative tanh z/cosh z with respect to z, the half-length of the line in healing lengths. -/
theorem derivative_of_peak_factor (z : ℝ) (hz : 0 < z) :
    deriv (fun z ↦ 1 - 1 / cosh z) z = tanh z / cosh z := by
  have hder : HasDerivAt (fun z ↦ 1 - 1 / cosh z) _ z :=
    ((hasDerivAt_const _ 1).fun_div (hasDerivAt_id' _).cosh (by positivity)).const_sub 1
  rw [hder.deriv]
  simp only [Real.sinh_eq, Real.cosh_eq, Real.tanh_eq_sinh_div_cosh]
  field_simp
  ring

/-- The short-line expression for the peak rise, qx·Rx·ux²/2, equals qx·Lx²/(8·Kx·Ax), in which the dielectric's Rx has cancelled. -/
theorem short_line_rise_independent_of_dielectric (Lx Kx Ax Rx qx lx ux : ℝ) (hLx : 0 < Lx) (hKx : 0 < Kx) (hAx : 0 < Ax) (hRx : 0 < Rx)
    (hqx : 0 < qx) (elx : lx = √(Kx * Ax * Rx)) (eux : ux = Lx / (2 * lx)) :
    qx * Rx * ux ^ 2 / 2 = qx * Lx ^ 2 / (8 * Kx * Ax) := by
  subst eux elx
  field_simp
  rw [Real.sq_sqrt (by positivity)]
  ring

/-- The temperature profile for vias of thermal resistance Rvx gives the rise qx·Rx·bx·sinh ux/(cosh ux + bx·sinh ux) at the end x = Lx/2. -/
theorem end_rise_with_via_resistance (Lx Kx Ax Rx qx Rvx lx bx ux : ℝ) (hLx : 0 < Lx) (hKx : 0 < Kx) (hAx : 0 < Ax)
    (hRx : 0 < Rx) (hqx : 0 < qx) (hRvx : 0 < Rvx) (elx : lx = √(Kx * Ax * Rx))
    (ebx : bx = Kx * Ax * Rvx / lx) (eux : ux = Lx / (2 * lx)) :
    qx * Rx * (1 - cosh (Lx / 2 / √(Kx * Ax * Rx)) / (cosh (Lx / (2 * √(Kx * Ax * Rx))) + Kx * Ax * Rvx / √(Kx * Ax * Rx) * sinh (Lx / (2 * √(Kx * Ax * Rx))))) = qx * Rx * bx * sinh ux / (cosh ux + bx * sinh ux) := by
  subst eux ebx elx
  field_simp
  ring

end TemperatureRiseOfACurrentHeated
